import Mathlib

/-!
# Purcell factor and quantum yield of Eu³⁺ ions above a perfect mirror

Eu³⁺ ions emit at vacuum wavelength λ from a thin layer at distance d above a perfect mirror, in a medium of refractive index n. They radiate as electric dipoles, equally along three orthogonal directions and incoherently. The mirror changes their radiative decay rate but not their dark decay rate.

The phase x is 4πnd/λ. A Purcell factor is the radiative rate with the mirror divided by that without it: Fperp for a dipole normal to the mirror, Fpar for a parallel one, and Fiso for the ions with their three dipole directions. In the theorem on the quantum yield, ff is the Purcell factor of the ions and qq is their quantum yield without the mirror. With the mirror, the yield is qq·ff/(1 − qq + qq·ff).
-/

open Real

namespace PurcellFactorAndQuantumYieldOf

/-- The mean of the Purcell factors of one dipole normal to the mirror and two parallel to it is Fiso = 1 − sin x/x − 2 cos x/x² + 2 sin x/x³. -/
theorem purcell_factor_mean_over_three_orthogonal_dipoles (x Fiso Fpar Fperp : ℝ) (hx : 0 < x)
    (eFiso : Fiso = 1 - sin x / x - 2 * cos x / x ^ 2 + 2 * sin x / x ^ 3)
    (eFpar : Fpar = 1 - 3 / 2 * (sin x / x + cos x / x ^ 2 - sin x / x ^ 3))
    (eFperp : Fperp = 1 - 3 * (cos x / x ^ 2 - sin x / x ^ 3)) :
    (Fperp + 2 * Fpar) / 3 = Fiso := by
  subst eFperp eFpar eFiso
  ring

/-- At fixed Purcell factor ff, the derivative of the quantum yield with the mirror with respect to the quantum yield qq without it is ff/(1 − qq + qq·ff)². -/
theorem deriv_yield_with_mirror_wrt_yield_without_mirror (qq ff : ℝ) (hqq : 0 < qq) (hff : 0 < ff) (hne : 1 - qq + qq * ff ≠ 0)
    (hne1 : (1 - qq + qq * ff) ^ 2 ≠ 0) :
    deriv (fun qq ↦ qq * ff / (1 - qq + qq * ff)) qq = ff / (1 - qq + qq * ff) ^ 2 := by
  have hder : HasDerivAt (fun qq ↦ qq * ff / (1 - qq + qq * ff)) _ qq :=
    ((hasDerivAt_id' _).mul_const ff).fun_div (((hasDerivAt_id' _).const_sub 1).fun_add ((hasDerivAt_id' _).mul_const ff)) hne
  rw [hder.deriv]
  ring

end PurcellFactorAndQuantumYieldOf
